import Mathlib

/-!
# Threshold voltage drift from a tunnelling front in a gate oxide

During a gate pulse starting at time zero, channel electrons of a MOS transistor tunnel into initially empty oxide traps of uniform density N and stay there. At depth x from the semiconductor interface the capture time is t0·exp(x/l), where l is the decay length of the electron's probability density. At time t the occupancy is f = 1−exp(−(t/t0)·exp(−x/l)), with its front at depth a = l·ln(t/t0).

The threshold shift, in units of qN/C (q elementary charge, C oxide capacitance per area), is the integral of f·(1−x/d) across the oxide of thickness d. A sharp front inside the oxide gives a·(1−a/(2d)). The smooth profile's deviation from this step, integrated over all real x, adds b·l·(1−a/d) − l²(b²+π²/6)/(2d), where b stands for Euler's constant. These expressions are taken as given, and all variables are positive.
-/

open Real

namespace ThresholdVoltageDriftFromATunnelling

/-- The trap occupancy f satisfies t·∂f/∂t = −l·∂f/∂x, the equation of a profile that moves rigidly into the oxide by l per unit of ln t. -/
theorem occupancy_satisfies_transport_equation (x l t t0 : ℝ) (hx : 0 < x) (hl : 0 < l) (ht : 0 < t) (ht0 : 0 < t0) :
    t * deriv (fun t ↦ 1 - exp ((-(t / t0)) * exp ((-x) / l))) t = (-l) * deriv (fun x ↦ 1 - exp ((-(t / t0)) * exp ((-x) / l))) x := by
  have hder1 : HasDerivAt (fun t ↦ 1 - exp ((-(t / t0)) * exp ((-x) / l))) _ t :=
    (((hasDerivAt_id' _).div_const t0).fun_neg.mul_const (exp ((-x) / l))).exp.const_sub 1
  have hder2 : HasDerivAt (fun x ↦ 1 - exp ((-(t / t0)) * exp ((-x) / l))) _ x :=
    (((hasDerivAt_id' _).fun_neg.div_const l).exp.const_mul (-(t / t0))).exp.const_sub 1
  rw [hder1.deriv, hder2.deriv]
  field_simp

/-- The sharp-front threshold shift a·(1−a/(2d)), in units of qN/C and with a = l·ln(t/t0), has the slope l·(1−a/d) with respect to ln t. -/
theorem sharp_front_shift_slope_in_log_time (d l t t0 : ℝ) (hd : 0 < d) (hl : 0 < l) (ht : 0 < t) (ht0 : 0 < t0) :
    t * deriv (fun t ↦ l * log (t / t0) * (1 - l * log (t / t0) / (2 * d))) t = l * (1 - l * log (t / t0) / d) := by
  have hder : HasDerivAt (fun t ↦ l * log (t / t0) * (1 - l * log (t / t0) / (2 * d))) _ t :=
    ((((hasDerivAt_id' _).div_const t0).log (by positivity)).const_mul l).fun_mul ((((((hasDerivAt_id' _).div_const t0).log (by positivity)).const_mul l).div_const (2 * d)).const_sub 1)
  rw [hder.deriv]
  field_simp
  ring

/-- The sharp-front shift plus the smooth-profile correction equals, algebraically, the sharp-front expression with the front moved from a to a + b·l, minus the time-independent term π²l²/(12d). -/
theorem smooth_front_terms_eq_displaced_sharp_front_minus_constant (a b d l : ℝ) (ha : 0 < a) (hb : 0 < b) (hd : 0 < d) (hl : 0 < l) :
    a - a ^ 2 / (2 * d) + b * l * (1 - a / d) - l ^ 2 / (2 * d) * (b ^ 2 + π ^ 2 / 6) = (a + b * l) * (1 - (a + b * l) / (2 * d)) - π ^ 2 * l ^ 2 / (12 * d) := by
  ring

end ThresholdVoltageDriftFromATunnelling
